import Mathlib

/-!
# Intervalley diffusion noise in a two-valley model: relaxation time and cycle time

Electrons hop between a fast valley 1 and a slow valley 2 at constant rates 1/T1 (out of valley 1) and 1/T2 (out of valley 2), so T1, T2 > 0 are the mean dwell times. dv > 0 is the drift velocity of valley 1 minus that of valley 2. The steady populations are p1 = T1/(T1 + T2) and p2 = T2/(T1 + T2). The relaxation time is tau = 1/(1/T1 + 1/T2), and the mean cycle time is tc = T1 + T2.

The valley velocity has covariance p1·p2·dv²·exp(−t/tau) at time lag t. Its integral over t ≥ 0 is the zero-frequency intervalley diffusion coefficient D0 = p1·p2·dv²·tau, which is taken here as a premise. Putting tc in place of tau gives an incorrect expression, called the cycle-time estimate below.
-/

open Real

namespace IntervalleyDiffusionNoiseInATwo

/-- In terms of the dwell times, the zero-frequency intervalley diffusion coefficient is D0 = dv²·T1²·T2²/(T1 + T2)³. -/
theorem diffusion_coefficient_in_dwell_times (T1 T2 dv p1 p2 tau D0 : ℝ) (hT1 : 0 < T1) (hT2 : 0 < T2) (hdv : 0 < dv)
    (ep1 : p1 = T1 / (T1 + T2)) (ep2 : p2 = T2 / (T1 + T2))
    (etau : tau = 1 / (1 / T1 + 1 / T2)) (eD0 : D0 = p1 * p2 * dv ^ 2 * tau) :
    D0 = dv ^ 2 * T1 ^ 2 * T2 ^ 2 / (T1 + T2) ^ 3 := by
  subst eD0 etau ep2 ep1
  field_simp
  ring

/-- The product of the two valley populations equals the ratio of the relaxation time to the cycle time. -/
theorem population_product_eq_relaxation_time_div_cycle_time (T1 T2 p1 p2 tau tc : ℝ) (hT1 : 0 < T1) (hT2 : 0 < T2) (ep1 : p1 = T1 / (T1 + T2))
    (ep2 : p2 = T2 / (T1 + T2)) (etau : tau = 1 / (1 / T1 + 1 / T2)) (etc : tc = T1 + T2) :
    p1 * p2 = tau / tc := by
  subst etc etau ep2 ep1
  field_simp
  ring

/-- The factor 1/(p1·p2) exceeds 4 by (T1 − T2)²/(T1·T2). -/
theorem inverse_population_product_excess_over_four (T1 T2 p1 p2 : ℝ) (hT1 : 0 < T1) (hT2 : 0 < T2) (ep1 : p1 = T1 / (T1 + T2))
    (ep2 : p2 = T2 / (T1 + T2)) :
    1 / (p1 * p2) - 4 = (T1 - T2) ^ 2 / (T1 * T2) := by
  subst ep2 ep1
  field_simp
  ring

/-- At T1 = 2·T2, the zero-frequency diffusion coefficient p1·p2·dv²·tau equals (4/27)·dv²·T2. -/
theorem diffusion_coefficient_at_dwell_time_ratio_two (T2 dv : ℝ) (hT2 : 0 < T2) (hdv : 0 < dv) :
    2 * T2 / (2 * T2 + T2) * (T2 / (2 * T2 + T2)) * dv ^ 2 * (1 / (1 / (2 * T2) + 1 / T2)) = 4 * dv ^ 2 * T2 / 27 := by
  field_simp
  ring

/-- At fixed T2 and dv, the derivative of the incorrect cycle-time estimate p1·p2·dv²·(T1 + T2) with respect to T1 is dv²·T2²/(T1 + T2)². -/
theorem cycle_time_estimate_deriv_fast_valley_dwell_time (T1 T2 dv : ℝ) (hT1 : 0 < T1) (hT2 : 0 < T2) (hdv : 0 < dv) :
    deriv (fun T1 ↦ T1 / (T1 + T2) * (T2 / (T1 + T2)) * dv ^ 2 * (T1 + T2)) T1 = dv ^ 2 * T2 ^ 2 / (T1 + T2) ^ 2 := by
  have hder : HasDerivAt (fun T1 ↦ T1 / (T1 + T2) * (T2 / (T1 + T2)) * dv ^ 2 * (T1 + T2)) _ T1 :=
    ((((hasDerivAt_id' _).fun_div ((hasDerivAt_id' _).add_const T2) (by positivity)).fun_mul ((hasDerivAt_const _ T2).fun_div ((hasDerivAt_id' _).add_const T2) (by positivity))).mul_const (dv ^ 2)).fun_mul ((hasDerivAt_id' _).add_const T2)
  rw [hder.deriv]
  field_simp
  ring

/-- The relaxation time times the cycle time equals the product of the two dwell times. -/
theorem relaxation_time_mul_cycle_time_eq_dwell_time_product (T1 T2 tau tc : ℝ) (hT1 : 0 < T1) (hT2 : 0 < T2) (etau : tau = 1 / (1 / T1 + 1 / T2))
    (etc : tc = T1 + T2) :
    tau * tc = T1 * T2 := by
  subst etc etau
  field_simp
  ring

/-- The relaxation time divided by the slow-valley population is the mean dwell time in the fast valley. -/
theorem fast_valley_dwell_time_from_relaxation_time (T1 T2 p2 tau : ℝ) (hT1 : 0 < T1) (hT2 : 0 < T2) (ep2 : p2 = T2 / (T1 + T2))
    (etau : tau = 1 / (1 / T1 + 1 / T2)) :
    tau / p2 = T1 := by
  subst etau ep2
  field_simp
  ring

/-- The relaxation time divided by the fast-valley population is the mean dwell time in the slow valley. -/
theorem slow_valley_dwell_time_from_relaxation_time (T1 T2 p1 tau : ℝ) (hT1 : 0 < T1) (hT2 : 0 < T2) (ep1 : p1 = T1 / (T1 + T2))
    (etau : tau = 1 / (1 / T1 + 1 / T2)) :
    tau / p1 = T2 := by
  subst etau ep1
  field_simp
  ring

end IntervalleyDiffusionNoiseInATwo
